import Mathlib

/-!
# Mean ring size in planar oxide networks

A planar oxide sheet is treated as a connected graph without crossings: cations are vertices, and each bridging oxygen is an edge joining two cations. Ring size is the number of cations around a ring, and z is the mean number of bridging oxygens per cation. Two mean ring sizes, which follow from Euler's formula, are taken as given.

A finite patch with N cations, L of them on its outer loop, has mean ring size 2(z − L/N)/(z − 2 + 2/N). Here the patch is a straight row of m hexagons, each sharing an edge with the next, so N = 4m + 2, L = N and z = (10m + 2)/(4m + 2).

A periodic sheet has mean ring size 2z/(z − 2). Here q is the fraction of cations with two bridging oxygens; all others have three, so z = 3 − q.
-/

open Real

namespace MeanRingSizeInPlanarOxide

/-- For a straight row of m hexagons, the finite-patch formula gives a mean ring size of exactly 6. -/
theorem mean_ring_size_of_hexagon_row_eq_six (m : ℝ) (hm : 0 < m) (hne : (10 * m + 2) / (4 * m + 2) - 2 + 2 / (4 * m + 2) ≠ 0) :
    2 * ((10 * m + 2) / (4 * m + 2) - 1) / ((10 * m + 2) / (4 * m + 2) - 2 + 2 / (4 * m + 2)) = 6 := by
  grind

/-- For a periodic sheet with a fraction q of two-connected cations and all others three-connected, the mean ring size 2(3 − q)/(1 − q) equals 6 + 4q/(1 − q). -/
theorem mean_ring_size_eq_six_add_two_connected_term (q : ℝ) (hq : 0 < q) (hne : 1 - q ≠ 0) :
    2 * (3 - q) / (1 - q) = 6 + 4 * q / (1 - q) := by
  field_simp
  ring

end MeanRingSizeInPlanarOxide
